import Mathlib

/-!
# Thomas double scattering in muonium formation: steps of the second Born calculation

A fast muon (speed v along z, straight path, impact parameter b) captures the electron of ground-state hydrogen, forming muonium. The treatment is nonrelativistic second Born, in atomic units, with the proton fixed. The muon strikes the electron at time s after closest approach; after free flight for a time tau, the proton deflects it.

The muonium's transverse momentum is (q,0,0). The electron's initial momentum is k_i = (kix,kiy,kiz), and its final momentum relative to the muon is k_f = (kfx,kfy,kfz). The vectors P₁ = (−q,0,v/2) and P₂ = (q,0,v/2) have length P; the muon transfers momentum P₁+k_f.

For large v the second-order amplitude has the resonant denominator v²−P²+4iP. The scaled variables are x = P²/v² and et = 4/v. Replacing 4iP by 4iv puts the pole at x = 1+i·et; the real number dd stands in for this complex position.
-/

open Real

namespace ThomasDoubleScatteringInMuoniumFormation

/-- The electron's energy after the first collision, v(v/2 + kfz) − 1/2, minus the kinetic energy of its flight with momentum k_i + P₁ + k_f equals (v² − P²)/2 + P₂·k_f − P₁·k_i − [(k_i + k_f)² + 1]/2, where P² = q² + v²/4. -/
theorem energy_mismatch_in_orbital_momenta (v q kix kiy kiz kfx kfy kfz : ℝ) (hv : 0 < v) (hq : 0 < q) :
    v * (v / 2 + kfz) - 1 / 2 - (((-q) + kix + kfx) ^ 2 + (kiy + kfy) ^ 2 + (v / 2 + kiz + kfz) ^ 2) / 2 = (v ^ 2 - (q ^ 2 + v ^ 2 / 4)) / 2 + (q * kfx + v * kfz / 2) - ((-q) * kix + v * kiz / 2) - ((kix + kfx) ^ 2 + (kiy + kfy) ^ 2 + (kiz + kfz) ^ 2 + 1) / 2 := by
  ring

/-- The squared modulus of the resonant denominator divided by v⁴, namely (x − 1)² + et²·x, equals (x − 1 + et²/2)² + et²(1 − et²/4). -/
theorem resonant_denominator_completed_square (x et : ℝ) (hx : 0 < x) (het : 0 < et) :
    (x - 1) ^ 2 + et ^ 2 * x = (x - 1 + et ^ 2 / 2) ^ 2 + et ^ 2 * (1 - et ^ 2 / 4) := by
  ring

/-- For x > 0, the weight 1/x⁴ in the cross-section integral minus its value 1 at the resonance equals (1 − x)(1/x + 1/x² + 1/x³ + 1/x⁴). -/
theorem inverse_fourth_power_sub_one_factorization (x : ℝ) (hx : 0 < x) :
    1 / x ^ 4 - 1 = (1 - x) * (1 / x + 1 / x ^ 2 + 1 / x ^ 3 + 1 / x ^ 4) := by
  field_simp
  ring

/-- The rapid phase of the double-scattering path, v²(s + tau)/2 + (b² + v²s²)/(2·tau), equals v²(s + tau/2)²/(2·tau) + (3v²/4)·tau/2 + b²/(2·tau). -/
theorem rapid_phase_completed_square_in_collision_time (v b tau s : ℝ) (hv : 0 < v) (hb : 0 < b) (htau : 0 < tau) :
    v ^ 2 * (s + tau) / 2 + (b ^ 2 + v ^ 2 * s ^ 2) / (2 * tau) = v ^ 2 * (s + tau / 2) ^ 2 / (2 * tau) + 3 * v ^ 2 / 4 * tau / 2 + b ^ 2 / (2 * tau) := by
  field_simp
  ring

/-- At the flight time tau = 2b/(√3·v), the derivative of the phase term b²/(2·tau) with respect to tau is −3v²/8, the negative of the coefficient of tau in the phase term (3v²/4)·tau/2. -/
theorem impact_parameter_phase_slope_at_thomas_flight_time (v b : ℝ) (hv : 0 < v) (hb : 0 < b) :
    deriv (fun tau ↦ b ^ 2 / (2 * tau)) (2 * b / (√3 * v)) = (-3) * v ^ 2 / 8 := by
  have hder : HasDerivAt (fun tau ↦ b ^ 2 / (2 * tau)) _ (2 * b / (√3 * v)) :=
    (hasDerivAt_const _ (b ^ 2)).fun_div ((hasDerivAt_id' _).const_mul 2) (by positivity)
  rw [hder.deriv]
  grind

/-- For positive x and real positive dd ≠ x, the expression 1/[x²(x − dd)], which has the form of the second-order amplitude with a real pole, has the partial fraction decomposition [1/(x − dd) − 1/x]/dd² − 1/(x²·dd). -/
theorem second_order_amplitude_form_partial_fractions (x dd : ℝ) (hx : 0 < x) (hdd : 0 < dd) (hne : x - dd ≠ 0) (hne1 : x ^ 2 * (x - dd) ≠ 0) :
    (1 / (x - dd) - 1 / x) / dd ^ 2 - 1 / (x ^ 2 * dd) = 1 / (x ^ 2 * (x - dd)) := by
  field_simp
  ring

end ThomasDoubleScatteringInMuoniumFormation
